import Mathlib

/-!
# Density deformation of two same-spin electrons in overlapping frozen orbitals

Two same-spin electrons form one determinant of real, normalised, frozen orbitals on centres A and B, a distance R apart. Here a and b are the orbital values at a point, and s is the overlap integral, assumed positive with s² ≠ 1. The electron number density of the determinant is taken as given: ρ = (a² + b² − 2sab)/(1 − s²). The deformation is Δρ = ρ − ρ₀, where ρ₀ = a² + b² is the density of the plain orbital product. The orthonormal combinations are g = (a + b)/√(2(1 + s)) and u = (a − b)/√(2(1 − s)).

With r_A and r_B the distances from the centres, m = (r_A + r_B)/R and n = (r_A − r_B)/R are prolate spheroidal coordinates. Measured from the midpoint, the axial coordinate is z = Rmn/2 and the squared distance is r² = R²(m² + n² − 1)/4.
-/

open Real

namespace DensityDeformationOfTwoSameSpin

/-- Subtracting the product density a² + b² from the determinant density ρ gives the deformation Δρ = s[s(a² + b²) − 2ab]/(1 − s²). -/
theorem density_deformation_closed_form (s a b : ℝ) (hs : 0 < s) (hne : 1 - s ^ 2 ≠ 0) :
    (a ^ 2 + b ^ 2 - 2 * s * a * b) / (1 - s ^ 2) - a ^ 2 - b ^ 2 = s * (s * (a ^ 2 + b ^ 2) - 2 * a * b) / (1 - s ^ 2) := by
  field_simp
  ring

/-- The sum g² + u² of the squared orthonormal combinations equals the determinant density ρ. -/
theorem sum_of_squared_orthonormal_orbitals_eq_density (s a b : ℝ) (hs : 0 < s) (hne : 2 * (1 - s) ≠ 0) (hne1 : 1 - s ^ 2 ≠ 0) :
    (a + b) ^ 2 / (2 * (1 + s)) + (a - b) ^ 2 / (2 * (1 - s)) = (a ^ 2 + b ^ 2 - 2 * s * a * b) / (1 - s ^ 2) := by
  grind

/-- The overlap times the difference of the squared orthonormal combinations, s(u² − g²), equals the deformation Δρ. -/
theorem deformation_eq_overlap_times_difference_of_squared_orbitals (s a b : ℝ) (hs : 0 < s) (hne : 2 * (1 - s) ≠ 0) (hne1 : 1 - s ^ 2 ≠ 0) :
    s * ((a - b) ^ 2 / (2 * (1 - s)) - (a + b) ^ 2 / (2 * (1 + s))) = s * (s * (a ^ 2 + b ^ 2) - 2 * a * b) / (1 - s ^ 2) := by
  grind

/-- Where b = a, as on the midplane between mirror-image orbitals, the determinant density is 2a²/(1 + s), the product density divided by 1 + s. -/
theorem density_where_orbitals_are_equal (s a : ℝ) (hs : 0 < s) (hne : 1 - s ^ 2 ≠ 0) :
    (a ^ 2 + a ^ 2 - 2 * s * a * a) / (1 - s ^ 2) = 2 * a ^ 2 / (1 + s) := by
  field_simp
  ring

/-- In prolate spheroidal coordinates the quadrupole polynomial (3z² − r²)/2, in units of R², equals (3m²n² − m² − n² + 1)/8. -/
theorem quadrupole_polynomial_in_spheroidal_coordinates (m n : ℝ) (hm : 0 < m) :
    (3 * (m * n / 2) ^ 2 - (m ^ 2 + n ^ 2 - 1) / 4) / 2 = (3 * m ^ 2 * n ^ 2 - m ^ 2 - n ^ 2 + 1) / 8 := by
  ring

end DensityDeformationOfTwoSameSpin
